import Mathlib

/-!
# Lorentzian trial functions for the harmonic oscillator: norms and Rayleigh quotient

The CO stretch is modelled by a harmonic oscillator, H = (ħω/2)(−d²/dξ² + ξ²), with angular frequency ω, reduced mass μ and displacement ξ in units of ℓ = √(ħ/μω). The variational trial functions are the even Lorentzian ψ₊ = 1/(ξ² + b²) and the odd function ψ₋ = ξ/(ξ² + b²)², where b > 0 is the Lorentzian's half-width in units of ℓ. The Rayleigh quotient is E[ψ] = (ħω/2)(‖ψ′‖² + ‖ξψ‖²)/‖ψ‖², with primes denoting d/dξ.

J1, …, J6 stand for the integrals Jₙ = ∫(ξ² + b²)⁻ⁿ dξ over the real line; their closed forms enter as hypotheses. Differentiation under the integral sign gives the recurrence Jₙ₊₁ = −(dJₙ/db)/(2nb). This recurrence, the formula for E[ψ] and the expressions of the squared norms through the Jₙ are taken as given.
-/

open Real

namespace LorentzianTrialFunctionsForTheHarmonic

/-- With the closed forms of J1 and J2, the expression J1 − b²·J2 for ‖ξψ₊‖² equals π/(2b). -/
theorem even_trial_position_norm_sq (b J1 J2 : ℝ) (hb : 0 < b) (eJ1 : J1 = π / b) (eJ2 : J2 = π / (2 * b ^ 3)) :
    J1 - b ^ 2 * J2 = π / (2 * b) := by
  subst eJ2 eJ1
  field_simp
  ring

/-- With the closed forms of J3 and J4, the expression 4(J3 − b²·J4) for ‖ψ₊′‖² equals π/(4b⁵). -/
theorem even_trial_derivative_norm_sq (b J3 J4 : ℝ) (hb : 0 < b) (eJ3 : J3 = 3 * π / (8 * b ^ 5))
    (eJ4 : J4 = 5 * π / (16 * b ^ 7)) :
    4 * (J3 - b ^ 2 * J4) = π / (4 * b ^ 5) := by
  subst eJ4 eJ3
  field_simp
  ring

/-- With the closed forms of J1 to J4, the expression (4(J3 − b²·J4) + J1 − b²·J2)/(2·J2) for the Lorentzian's Rayleigh quotient E[ψ₊]/(ħω) equals 1/(4b²) + b²/2. -/
theorem even_trial_rayleigh_quotient (b J1 J2 J3 J4 : ℝ) (hb : 0 < b) (eJ1 : J1 = π / b) (eJ2 : J2 = π / (2 * b ^ 3))
    (eJ3 : J3 = 3 * π / (8 * b ^ 5)) (eJ4 : J4 = 5 * π / (16 * b ^ 7)) :
    (4 * (J3 - b ^ 2 * J4) + J1 - b ^ 2 * J2) / (2 * J2) = 1 / (4 * b ^ 2) + b ^ 2 / 2 := by
  subst eJ4 eJ3 eJ2 eJ1
  field_simp
  ring

/-- For b > 0, the Lorentzian's Rayleigh quotient in units of ħω, 1/(4b²) + b²/2, equals 1/√2 plus half the square of b − 1/(√2·b). -/
theorem even_trial_quotient_completed_square (b : ℝ) (hb : 0 < b) :
    1 / (4 * b ^ 2) + b ^ 2 / 2 = 1 / √2 + (b - 1 / (√2 * b)) ^ 2 / 2 := by
  grind

/-- With the closed forms of J3 and J4, the expression J3 − b²·J4 for ‖ψ₋‖² equals π/(16b⁵). -/
theorem odd_trial_norm_sq (b J3 J4 : ℝ) (hb : 0 < b) (eJ3 : J3 = 3 * π / (8 * b ^ 5))
    (eJ4 : J4 = 5 * π / (16 * b ^ 7)) :
    J3 - b ^ 2 * J4 = π / (16 * b ^ 5) := by
  subst eJ4 eJ3
  field_simp
  ring

/-- With the closed forms of J2, J3 and J4, the expression J2 − 2b²·J3 + b⁴·J4 for ‖ξψ₋‖² equals π/(16b³). -/
theorem odd_trial_position_norm_sq (b J2 J3 J4 : ℝ) (hb : 0 < b) (eJ2 : J2 = π / (2 * b ^ 3))
    (eJ3 : J3 = 3 * π / (8 * b ^ 5)) (eJ4 : J4 = 5 * π / (16 * b ^ 7)) :
    J2 - 2 * b ^ 2 * J3 + b ^ 4 * J4 = π / (16 * b ^ 3) := by
  subst eJ4 eJ3 eJ2
  field_simp
  ring

/-- With the closed forms of J4, J5 and J6, the expression 9·J4 − 24b²·J5 + 16b⁴·J6 for ‖ψ₋′‖² equals 3π/(16b⁷). -/
theorem odd_trial_derivative_norm_sq (b J4 J5 J6 : ℝ) (hb : 0 < b) (eJ4 : J4 = 5 * π / (16 * b ^ 7))
    (eJ5 : J5 = 35 * π / (128 * b ^ 9)) (eJ6 : J6 = 63 * π / (256 * b ^ 11)) :
    9 * J4 - 24 * b ^ 2 * J5 + 16 * b ^ 4 * J6 = 3 * π / (16 * b ^ 7) := by
  subst eJ6 eJ5 eJ4
  field_simp
  ring

end LorentzianTrialFunctionsForTheHarmonic
